import Mathlib

/-!
# Temperature dependence of vapour pressure and azeotropic composition in a binary mixture

A binary liquid is in equilibrium with its ideal vapour, and the liquid's volume is neglected. Its molar excess Gibbs energy is u·x·(1 − x), with u constant and positive; x is the mole fraction of component 1 in the liquid, t the absolute temperature and g the gas constant. The pure components 1 and 2 have constant molar heats of vaporisation a and b. Their vapour pressures are c·exp(−a/(g·t)) and c·k·exp(−b/(g·t)), with c and k constant.

f1 and f2 are the partial pressures divided by c, and ys is the mole fraction of component 1 in the vapour. h1 and h2 are the partial molar heats of vaporisation from the mixture. xs, where it lies between 0 and 1, is the azeotropic value of x.
-/

open Real

namespace TemperatureDependenceOfVapourPressureAnd

/-- At fixed liquid composition, the logarithm of the partial pressure of component 1 changes with temperature at the rate h1/(g·t²), where h1 = a − u·(1 − x)² is its partial molar heat of vaporisation. -/
theorem deriv_log_partial_pressure_eq_partial_molar_heat_div (x t g u a h1 : ℝ) (hx : 0 < x) (ht : 0 < t) (hg : 0 < g) (hu : 0 < u) (ha : 0 < a)
    (eh1 : h1 = a - u * (1 - x) ^ 2) :
    deriv (fun t ↦ log (x * exp (u * (1 - x) ^ 2 / (g * t)) * exp ((-a) / (g * t)))) t = h1 / (g * t ^ 2) := by
  subst eh1
  have hder : HasDerivAt (fun t ↦ log (x * exp (u * (1 - x) ^ 2 / (g * t)) * exp ((-a) / (g * t)))) _ t :=
    ((((hasDerivAt_const _ (u * (1 - x) ^ 2)).fun_div ((hasDerivAt_id' _).const_mul g) (by positivity)).exp.const_mul x).fun_mul ((hasDerivAt_const _ (-a)).fun_div ((hasDerivAt_id' _).const_mul g) (by positivity)).exp).log (by positivity)
  rw [hder.deriv]
  field_simp
  ring

/-- At fixed liquid composition, the temperature derivative of the logarithm of the total pressure is the mean of the two partial molar heats of vaporisation, weighted by the vapour mole fractions, divided by g·t². -/
theorem deriv_log_total_pressure_eq_vapour_weighted_heat_div (x t g u a b k h1 h2 f1 f2 ys : ℝ) (hx : 0 < x) (ht : 0 < t) (hg : 0 < g) (hu : 0 < u)
    (ha : 0 < a) (hb : 0 < b) (hk : 0 < k) (hne : f1 + f2 ≠ 0)
    (eh1 : h1 = a - u * (1 - x) ^ 2) (eh2 : h2 = b - u * x ^ 2)
    (ef1 : f1 = x * exp (u * (1 - x) ^ 2 / (g * t)) * exp ((-a) / (g * t)))
    (ef2 : f2 = (1 - x) * exp (u * x ^ 2 / (g * t)) * k * exp ((-b) / (g * t)))
    (eys : ys = f1 / (f1 + f2)) :
    deriv (fun t ↦ log (x * exp (u * (1 - x) ^ 2 / (g * t)) * exp ((-a) / (g * t)) + (1 - x) * exp (u * x ^ 2 / (g * t)) * k * exp ((-b) / (g * t)))) t = (ys * h1 + (1 - ys) * h2) / (g * t ^ 2) := by
  subst eys ef2 ef1 eh2 eh1
  have hder : HasDerivAt (fun t ↦ log (x * exp (u * (1 - x) ^ 2 / (g * t)) * exp ((-a) / (g * t)) + (1 - x) * exp (u * x ^ 2 / (g * t)) * k * exp ((-b) / (g * t)))) _ t :=
    (((((hasDerivAt_const _ (u * (1 - x) ^ 2)).fun_div ((hasDerivAt_id' _).const_mul g) (by positivity)).exp.const_mul x).fun_mul ((hasDerivAt_const _ (-a)).fun_div ((hasDerivAt_id' _).const_mul g) (by positivity)).exp).fun_add (((((hasDerivAt_const _ (u * x ^ 2)).fun_div ((hasDerivAt_id' _).const_mul g) (by positivity)).exp.const_mul (1 - x)).mul_const k).fun_mul ((hasDerivAt_const _ (-b)).fun_div ((hasDerivAt_id' _).const_mul g) (by positivity)).exp)).log (by positivity)
  rw [hder.deriv]
  grind

/-- The temperature derivative of the azeotropic mole fraction xs is the difference of the partial molar heats of vaporisation at that composition, a − b − u·(1 − 2·xs), divided by 2·u·t. -/
theorem deriv_azeotropic_composition_eq_heat_difference_div (t g u a b k xs : ℝ) (ht : 0 < t) (hg : 0 < g) (hu : 0 < u) (ha : 0 < a) (hb : 0 < b)
    (hk : 0 < k) (exs : xs = 1 / 2 - g * t * (log k + (a - b) / (g * t)) / (2 * u)) :
    deriv (fun t ↦ 1 / 2 - g * t * (log k + (a - b) / (g * t)) / (2 * u)) t = (a - b - u * (1 - 2 * xs)) / (2 * u * t) := by
  subst exs
  have hder : HasDerivAt (fun t ↦ 1 / 2 - g * t * (log k + (a - b) / (g * t)) / (2 * u)) _ t :=
    ((((hasDerivAt_id' _).const_mul g).fun_mul (((hasDerivAt_const _ (a - b)).fun_div ((hasDerivAt_id' _).const_mul g) (by positivity)).const_add (log k))).div_const (2 * u)).const_sub (1 / 2)
  rw [hder.deriv]
  field_simp
  ring

end TemperatureDependenceOfVapourPressureAnd
